import Mathlib

/-!
# Depolarisation ratio of a resonance Raman line with two perpendicularly polarised excited states

Randomly oriented molecules Raman-scatter linearly polarised light through two resonant electronic states with perpendicular transition dipoles independent of the vibrational coordinate. The Raman tensor's only elements are x = α₁₁ = xa+i·xb and y = α₂₂ = ya+i·yb. The depolarisation ratio I⊥/I∥ is taken as ρ = (Nxy−Rxy)/(3·Nxy+2·Rxy), with Nxy = |x|²+|y|² and Rxy = Re(xy*). Both rhoxy and rhow denote ρ; wxy and ws denote w = |(x−y)/(x+y)|²; rs is |y/x|.

For a degenerate pair split by energy ds, with equally displaced harmonic potentials, es is the vibrational quantum, Gs the half width at half maximum, Ks = (ds²−es²)/4 and Us = t²+Gs². Here t is the laser detuning from midway between the unsplit pair's 0–0 and 0–1 resonances. In the limit of vanishing displacement, ds²/w = ((Us+Ks)²−4·Ks·Gs²)/Us is taken as given.
-/

open Real

namespace DepolarisationRatioOfAResonanceRaman

/-- When only one state scatters, so that y = 0 and x ≠ 0, the depolarisation ratio is 1/3. -/
theorem ratio_one_third_for_single_state (xa xb : ℝ) (hne : 3 * (xa ^ 2 + xb ^ 2 + 0 ^ 2 + 0 ^ 2) + 2 * (xa * 0 + xb * 0) ≠ 0) :
    (xa ^ 2 + xb ^ 2 + 0 ^ 2 + 0 ^ 2 - (xa * 0 + xb * 0)) / (3 * (xa ^ 2 + xb ^ 2 + 0 ^ 2 + 0 ^ 2) + 2 * (xa * 0 + xb * 0)) = 1 / 3 := by
  grind

/-- For x + y ≠ 0, the two-state depolarisation ratio equals (1 + 3w)/(8 + 4w), where w = |x − y|²/|x + y|². -/
theorem ratio_in_terms_of_w (xa xb ya yb Nxy Rxy rhoxy wxy : ℝ) (hne : 3 * Nxy + 2 * Rxy ≠ 0)
    (hne1 : (xa + ya) ^ 2 + (xb + yb) ^ 2 ≠ 0) (hne2 : 8 + 4 * wxy ≠ 0)
    (eNxy : Nxy = xa ^ 2 + xb ^ 2 + ya ^ 2 + yb ^ 2) (eRxy : Rxy = xa * ya + xb * yb)
    (erhoxy : rhoxy = (Nxy - Rxy) / (3 * Nxy + 2 * Rxy))
    (ewxy : wxy = ((xa - ya) ^ 2 + (xb - yb) ^ 2) / ((xa + ya) ^ 2 + (xb + yb) ^ 2)) :
    rhoxy = (1 + 3 * wxy) / (8 + 4 * wxy) := by
  subst ewxy erhoxy eRxy eNxy
  grind

/-- When the two tensor elements are equal and non-zero, the depolarisation ratio is 1/8. -/
theorem ratio_one_eighth_for_equal_elements (xa xb : ℝ) (hne : 3 * (xa ^ 2 + xb ^ 2 + xa ^ 2 + xb ^ 2) + 2 * (xa * xa + xb * xb) ≠ 0) :
    (xa ^ 2 + xb ^ 2 + xa ^ 2 + xb ^ 2 - (xa * xa + xb * xb)) / (3 * (xa ^ 2 + xb ^ 2 + xa ^ 2 + xb ^ 2) + 2 * (xa * xa + xb * xb)) = 1 / 8 := by
  grind

/-- When the two elements are in phase quadrature, y = i·rs·x with x ≠ 0, the depolarisation ratio is 1/3 for every relative strength rs > 0. -/
theorem ratio_one_third_in_phase_quadrature (xa xb rs : ℝ) (hrs : 0 < rs)
    (hne : 3 * (xa ^ 2 + xb ^ 2 + ((-rs) * xb) ^ 2 + (rs * xa) ^ 2) + 2 * (xa * ((-rs) * xb) + xb * (rs * xa)) ≠ 0) :
    (xa ^ 2 + xb ^ 2 + ((-rs) * xb) ^ 2 + (rs * xa) ^ 2 - (xa * ((-rs) * xb) + xb * (rs * xa))) / (3 * (xa ^ 2 + xb ^ 2 + ((-rs) * xb) ^ 2 + (rs * xa) ^ 2) + 2 * (xa * ((-rs) * xb) + xb * (rs * xa))) = 1 / 3 := by
  grind

/-- When the two elements are opposite and non-zero, y = −x, the depolarisation ratio is 3/4. -/
theorem ratio_three_quarters_for_opposite_elements (xa xb : ℝ)
    (hne : 3 * (xa ^ 2 + xb ^ 2 + (-xa) ^ 2 + (-xb) ^ 2) + 2 * (xa * (-xa) + xb * (-xb)) ≠ 0) :
    (xa ^ 2 + xb ^ 2 + (-xa) ^ 2 + (-xb) ^ 2 - (xa * (-xa) + xb * (-xb))) / (3 * (xa ^ 2 + xb ^ 2 + (-xa) ^ 2 + (-xb) ^ 2) + 2 * (xa * (-xa) + xb * (-xb))) = 3 / 4 := by
  grind

/-- For w > 0, the relation ρ = (1 + 3w)/(8 + 4w) inverts to w = (8ρ − 1)/(3 − 4ρ). -/
theorem w_recovered_from_ratio (ws rhow : ℝ) (hws : 0 < ws) (hne : 3 - 4 * rhow ≠ 0)
    (erhow : rhow = (1 + 3 * ws) / (8 + 4 * ws)) :
    (8 * rhow - 1) / (3 - 4 * rhow) = ws := by
  subst erhow
  field_simp
  ring

/-- For w > 0, the ratio ρ = (1 + 3w)/(8 + 4w) exceeds 1/8 by 5w/(8(2 + w)). -/
theorem excess_of_ratio_over_one_eighth (ws rhow : ℝ) (hws : 0 < ws) (erhow : rhow = (1 + 3 * ws) / (8 + 4 * ws)) :
    rhow - 1 / 8 = 5 * ws / (8 * (2 + ws)) := by
  subst erhow
  field_simp
  ring

/-- The expression ((Us + Ks)² − 4·Ks·Gs²)/Us, which gives ds²/w for the split pair in the limit of vanishing displacement, equals Us + 2·Ks + Ks·(Ks − 4·Gs²)/Us. -/
theorem split_pair_reciprocal_w_expansion (Gs ds es Us Ks : ℝ) (hGs : 0 < Gs) (hds : 0 < ds) (hes : 0 < es) (hUs : 0 < Us)
    (eKs : Ks = (ds ^ 2 - es ^ 2) / 4) :
    ((Us + Ks) ^ 2 - 4 * Ks * Gs ^ 2) / Us = Us + 2 * Ks + Ks * (Ks - 4 * Gs ^ 2) / Us := by
  subst eKs
  field_simp
  ring

end DepolarisationRatioOfAResonanceRaman
